import Mathlib

/-!
# Spin-lock relaxation under two-site exchange: steps toward the Trott–Palmer expression

Uncoupled spins 1/2 undergo Markov jumps between sites A and B (populations p, 1−p; offsets OA, OB; summed rate constants k) and obey rotating-frame Bloch equations with site-independent relaxation rates R₁, R₂ and spin-lock amplitude w. Dw=OB−OA; Obar (Ob) is the mean offset, Otil (Ot) the mean with weights interchanged, Phis (Ph) the variance p(1−p)Dw². we2, wt2 are squared effective fields at Ob, Ot; wprod is the product of those at A and B; Wd=we2·k²+wprod; sin2=w²/we2 is the tilt angle's squared sine.

For modes exp(st), l1=s+R₁, l2=s+R₂, m1=l1+k, m2=l2+k. The Bloch–McConnell characteristic polynomial P, linearised in l1, l2, is cc0+cc1·l1+cc2·l2, giving the Trott–Palmer exchange contribution sin2·Ph·k/(wprod/we2+k²) to R₁ρ. RD is Deverell's exchange contribution. For equal populations on resonance, cubic is a factor of P, 1/Σ is the locked magnetisation's Laplace transform, and Amp=1/(dΣ/ds).
-/

open Real

namespace SpinLockRelaxationUnderTwoSite

/-- The squared effective fields at the mean offset and at the mean with interchanged weights, plus twice the offset variance, add up to the sum of the squared effective fields at sites A and B. -/
theorem sum_of_squared_site_fields (w OA OB p Obar Otil Phis : ℝ) (hw : 0 < w) (hp : 0 < p)
    (eObar : Obar = p * OA + (1 - p) * OB) (eOtil : Otil = (1 - p) * OA + p * OB)
    (ePhis : Phis = p * (1 - p) * (OB - OA) ^ 2) :
    w ^ 2 + Obar ^ 2 + (w ^ 2 + Otil ^ 2) + 2 * Phis = 2 * w ^ 2 + OA ^ 2 + OB ^ 2 := by
  subst ePhis eOtil eObar
  ring

/-- The product of the squared effective fields at sites A and B equals the product of those at the offsets Obar and Otil, plus 2·Phis·(w² − Obar·Otil) + Phis². -/
theorem product_of_squared_site_fields (w OA OB p Obar Otil Phis : ℝ) (hw : 0 < w) (hp : 0 < p)
    (eObar : Obar = p * OA + (1 - p) * OB) (eOtil : Otil = (1 - p) * OA + p * OB)
    (ePhis : Phis = p * (1 - p) * (OB - OA) ^ 2) :
    (w ^ 2 + Obar ^ 2) * (w ^ 2 + Otil ^ 2) + 2 * Phis * (w ^ 2 - Obar * Otil) + Phis ^ 2 = (w ^ 2 + OA ^ 2) * (w ^ 2 + OB ^ 2) := by
  subst ePhis eOtil eObar
  ring

/-- At l1 = l2 = 0 the closed form of the characteristic polynomial takes the value cc0 = Ph·w²·k². -/
theorem characteristic_polynomial_constant_term (k w Ph Ob Ot cc0 : ℝ) (hk : 0 < k) (hw : 0 < w) (hPh : 0 < Ph)
    (ecc0 : cc0 = Ph * w ^ 2 * k ^ 2) :
    (0 * (0 ^ 2 + Ob ^ 2) + 0 * w ^ 2) * ((0 + k) * ((0 + k) ^ 2 + Ot ^ 2) + (0 + k) * w ^ 2) + Ph * (2 * 0 * 0 * (0 + k) * (0 + k) + w ^ 2 * (0 * 0 + (0 + k) * (0 + k)) - 2 * 0 * (0 + k) * Ob * Ot) + Ph ^ 2 * 0 * (0 + k) = cc0 := by
  subst ecc0
  ring

/-- The weight cc2/(k·Wd) of R₂ − R₁ in the linearised decay rate, minus the squared sine of the tilt angle, equals sin2·Ph·(Ob² + 2·Ob·Ot − w² − Ph)/Wd. -/
theorem relaxation_weight_minus_squared_sine (k w Ph Ob Ot we2 wt2 wprod Wd cc2 sin2 : ℝ) (hk : 0 < k) (hw : 0 < w) (hPh : 0 < Ph)
    (hne : we2 ≠ 0) (hne1 : k * Wd ≠ 0) (hne2 : Wd ≠ 0) (ewe2 : we2 = w ^ 2 + Ob ^ 2)
    (ewt2 : wt2 = w ^ 2 + Ot ^ 2)
    (ewprod : wprod = we2 * wt2 + 2 * Ph * (w ^ 2 - Ob * Ot) + Ph ^ 2)
    (eWd : Wd = we2 * k ^ 2 + wprod) (ecc2 : cc2 = k * w ^ 2 * (k ^ 2 + wt2 + Ph))
    (esin2 : sin2 = w ^ 2 / we2) :
    cc2 / (k * Wd) - sin2 = sin2 * Ph * (Ob ^ 2 + 2 * Ob * Ot - w ^ 2 - Ph) / Wd := by
  subst esin2 ecc2 eWd ewprod ewt2 ewe2
  grind

/-- With mean offset zero and Ot = (2p − 1)·Dw, the Trott–Palmer denominator equals k² + w² + (p² + (1 − p)²)·Dw² + (p(1 − p)·Dw²)²/w². -/
theorem denominator_on_resonance (k w Dw p : ℝ) (hk : 0 < k) (hw : 0 < w) (hp : 0 < p) (hne : w ^ 2 + 0 ^ 2 ≠ 0) :
    ((w ^ 2 + 0 ^ 2) * (w ^ 2 + ((2 * p - 1) * Dw) ^ 2) + 2 * (p * (1 - p) * Dw ^ 2) * (w ^ 2 - 0 * ((2 * p - 1) * Dw)) + (p * (1 - p) * Dw ^ 2) ^ 2) / (w ^ 2 + 0 ^ 2) + k ^ 2 = k ^ 2 + w ^ 2 + (p ^ 2 + (1 - p) ^ 2) * Dw ^ 2 + (p * (1 - p) * Dw ^ 2) ^ 2 / w ^ 2 := by
  field_simp
  ring

/-- The reciprocal of Deverell's exchange contribution RD = Ph·k/(k² + w²) is linear in w², with intercept k/Ph and slope 1/(Ph·k). -/
theorem deverell_reciprocal_linear_in_squared_lock_amplitude (k w Ph RD : ℝ) (hk : 0 < k) (hw : 0 < w) (hPh : 0 < Ph)
    (eRD : RD = Ph * k / (k ^ 2 + w ^ 2)) :
    1 / RD = k / Ph + w ^ 2 / (Ph * k) := by
  subst eRD
  field_simp

/-- For Ob = Ot = 0 (equal populations on resonance) and positive l1, l2, the closed form of the characteristic polynomial is the product of the two cubics l2·(m1·m2 + w²) + Ph·m1 and m2·(l1·l2 + w²) + Ph·l1. -/
theorem characteristic_polynomial_factors_for_equal_populations_on_resonance (l1 l2 k w Ph m1 m2 cubic : ℝ) (hl1 : 0 < l1) (hl2 : 0 < l2) (hk : 0 < k) (hw : 0 < w)
    (hPh : 0 < Ph) (em1 : m1 = l1 + k) (em2 : m2 = l2 + k)
    (ecubic : cubic = l2 * (m1 * m2 + w ^ 2) + Ph * m1) :
    (l1 * (l2 ^ 2 + 0 ^ 2) + l2 * w ^ 2) * ((l1 + k) * ((l2 + k) ^ 2 + 0 ^ 2) + (l2 + k) * w ^ 2) + Ph * (2 * l1 * l2 * (l1 + k) * (l2 + k) + w ^ 2 * (l1 * l2 + (l1 + k) * (l2 + k)) - 2 * l1 * (l1 + k) * 0 * 0) + Ph ^ 2 * l1 * (l1 + k) = cubic * (m2 * (l1 * l2 + w ^ 2) + Ph * l1) := by
  subst ecubic em2 em1
  ring

/-- For positive l1, l2, the partial derivatives of Σ = l2 + Ph·(l1 + k)/((l1 + k)(l2 + k) + w²) with respect to l1 and l2, whose sum is dΣ/ds, add up to 1/Amp = 1 + Ph·(w² − m1²)/(m1·m2 + w²)². -/
theorem derivative_of_reciprocal_locked_transform (l1 l2 k w Ph m1 m2 Amp : ℝ) (hl1 : 0 < l1) (hl2 : 0 < l2) (hk : 0 < k) (hw : 0 < w)
    (hPh : 0 < Ph) (hne : 1 + Ph * (w ^ 2 - m1 ^ 2) / (m1 * m2 + w ^ 2) ^ 2 ≠ 0)
    (hne1 : Amp ≠ 0) (em1 : m1 = l1 + k) (em2 : m2 = l2 + k)
    (eAmp : Amp = 1 / (1 + Ph * (w ^ 2 - m1 ^ 2) / (m1 * m2 + w ^ 2) ^ 2)) :
    deriv (fun l1 ↦ l2 + Ph * (l1 + k) / ((l1 + k) * (l2 + k) + w ^ 2)) l1 + deriv (fun l2 ↦ l2 + Ph * (l1 + k) / ((l1 + k) * (l2 + k) + w ^ 2)) l2 = 1 / Amp := by
  subst eAmp em2 em1
  have hder1 : HasDerivAt (fun l1 ↦ l2 + Ph * (l1 + k) / ((l1 + k) * (l2 + k) + w ^ 2)) _ l1 :=
    ((((hasDerivAt_id' _).add_const k).const_mul Ph).fun_div ((((hasDerivAt_id' _).add_const k).mul_const (l2 + k)).add_const (w ^ 2)) (by positivity)).const_add l2
  have hder2 : HasDerivAt (fun l2 ↦ l2 + Ph * (l1 + k) / ((l1 + k) * (l2 + k) + w ^ 2)) _ l2 :=
    (hasDerivAt_id' _).fun_add ((hasDerivAt_const _ (Ph * (l1 + k))).fun_div ((((hasDerivAt_id' _).add_const k).const_mul (l1 + k)).add_const (w ^ 2)) (by positivity))
  rw [hder1.deriv, hder2.deriv]
  field_simp
  ring

end SpinLockRelaxationUnderTwoSite
